import Mathlib

/-!
# Threshold HF pressure for fluorinating a metal oxide in the presence of water

A pure oxide reacts to a pure fluoride, with ideal gases at uniform temperature: MO_{z/2} + z HF = MF_z + (z/2) H₂O, where z = zs is the metal's valence. At the threshold HF pressure p*, the reaction Gibbs energy ΔG vanishes. Pressures are in units of the standard pressure: ps for HF, ws for water, qs for H₂. If hydrogen also reduces the metal, ys is its valence in the fluoride. The temperature T is ts, and R is the gas constant. The standard reaction Gibbs energy, enthalpy and entropy per mole of metal enter as gs = ΔG°/(RT), hs = ΔH°/R and ss = ΔS°/R, with hs and ss independent of temperature. For a sealed, rigid, isothermal furnace with excess oxide, ws and Ds are the initial water and HF pressures, and ks = exp(2·gs/zs) is the characteristic pressure.
-/

open Real

namespace ThresholdHfPressureForFluorinatingA

/-- For ΔG/(RT) = gs + (zs/2)·ln ws − zs·ln ps, minus the ratio of its derivatives with respect to ln ws and ln ps is 1/2 for every valence. This ratio is the exponent of the water pressure in the threshold. -/
theorem water_exponent_eq_one_half (ws ps zs gs : ℝ) (hws : 0 < ws) (hps : 0 < ps) (hzs : 0 < zs)
    (hne : ps * deriv (fun ps ↦ gs + zs / 2 * log ws - zs * log ps) ps ≠ 0) :
    (-ws) * deriv (fun ws ↦ gs + zs / 2 * log ws - zs * log ps) ws / (ps * deriv (fun ps ↦ gs + zs / 2 * log ws - zs * log ps) ps) = 1 / 2 := by
  have hder1 : HasDerivAt (fun ws ↦ gs + zs / 2 * log ws - zs * log ps) _ ws :=
    ((((hasDerivAt_id' _).log (by positivity)).const_mul (zs / 2)).const_add gs).sub_const (zs * log ps)
  have hder2 : HasDerivAt (fun ps ↦ gs + zs / 2 * log ws - zs * log ps) _ ps :=
    (((hasDerivAt_id' _).log (by positivity)).const_mul zs).const_sub (gs + zs / 2 * log ws)
  rw [hder1.deriv, hder2.deriv]
  field_simp

/-- At fixed water pressure, the temperature derivative of ln p* = (ln ws)/2 + (hs − ts·ss)/(zs·ts) is −hs/(zs·ts²), that is −ΔH°/(zRT²). -/
theorem log_threshold_temperature_derivative (ws zs ts hs ss : ℝ) (hws : 0 < ws) (hzs : 0 < zs) (hts : 0 < ts) :
    deriv (fun ts ↦ log ws / 2 + (hs - ts * ss) / (zs * ts)) ts = (-hs) / (zs * ts ^ 2) := by
  have hder : HasDerivAt (fun ts ↦ log ws / 2 + (hs - ts * ss) / (zs * ts)) _ ts :=
    ((((hasDerivAt_id' _).mul_const ss).const_sub hs).fun_div ((hasDerivAt_id' _).const_mul zs) (by positivity)).const_add (log ws / 2)
  rw [hder.deriv]
  field_simp
  ring

/-- When hydrogen reduces the metal from valence zs to ys, ΔG/(RT) = gs + (zs/2)·ln ws − ys·ln ps − ((zs − ys)/2)·ln qs. At fixed hydrogen pressure, minus the ratio of its derivatives with respect to ln ws and ln ps, the water exponent of the threshold, is zs/(2·ys). -/
theorem water_exponent_with_hydrogen_reduction (ws ps zs ys qs gs : ℝ) (hws : 0 < ws) (hps : 0 < ps) (hzs : 0 < zs) (hys : 0 < ys)
    (hqs : 0 < qs)
    (hne : ps * deriv (fun ps ↦ gs + zs / 2 * log ws - ys * log ps - (zs - ys) / 2 * log qs) ps ≠ 0) :
    (-ws) * deriv (fun ws ↦ gs + zs / 2 * log ws - ys * log ps - (zs - ys) / 2 * log qs) ws / (ps * deriv (fun ps ↦ gs + zs / 2 * log ws - ys * log ps - (zs - ys) / 2 * log qs) ps) = zs / (2 * ys) := by
  have hder1 : HasDerivAt (fun ws ↦ gs + zs / 2 * log ws - ys * log ps - (zs - ys) / 2 * log qs) _ ws :=
    (((((hasDerivAt_id' _).log (by positivity)).const_mul (zs / 2)).const_add gs).sub_const (ys * log ps)).sub_const ((zs - ys) / 2 * log qs)
  have hder2 : HasDerivAt (fun ps ↦ gs + zs / 2 * log ws - ys * log ps - (zs - ys) / 2 * log qs) _ ps :=
    ((((hasDerivAt_id' _).log (by positivity)).const_mul ys).const_sub (gs + zs / 2 * log ws)).sub_const ((zs - ys) / 2 * log qs)
  rw [hder1.deriv, hder2.deriv]
  field_simp

/-- In the sealed furnace, write the equilibrium HF pressure as pₑ = (S − ks)/4, with S = √(ks² + 8·ks·(Ds + 2·ws)). The derivative of the final water pressure (Ds + 2·ws − pₑ)/2 with respect to the initial water pressure ws is (S − ks)/S. -/
theorem final_water_pressure_derivative_wrt_initial_water (ws ks Ds : ℝ) (hws : 0 < ws) (hks : 0 < ks) (hDs : 0 < Ds) :
    deriv (fun ws ↦ (Ds + 2 * ws - (√(ks ^ 2 + 8 * ks * (Ds + 2 * ws)) - ks) / 4) / 2) ws = (√(ks ^ 2 + 8 * ks * (Ds + 2 * ws)) - ks) / √(ks ^ 2 + 8 * ks * (Ds + 2 * ws)) := by
  have hder : HasDerivAt (fun ws ↦ (Ds + 2 * ws - (√(ks ^ 2 + 8 * ks * (Ds + 2 * ws)) - ks) / 4) / 2) _ ws :=
    ((((hasDerivAt_id' _).const_mul 2).const_add Ds).fun_sub ((((((((hasDerivAt_id' _).const_mul 2).const_add Ds).const_mul (8 * ks)).const_add (ks ^ 2)).sqrt (by positivity)).sub_const ks).div_const 4)).div_const 2
  rw [hder.deriv]
  field_simp
  ring

end ThresholdHfPressureForFluorinatingA
